import Mathlib

/-!
# Level counting in a disordered silicon nanowire

An electron in a thin silicon nanowire occupies one parabolic subband of effective mass m, whose edge fluctuates along the axis x as Gaussian white noise of zero mean and strength W. Lengths are measured in ℓ = (ħ⁴/(2m²W))^(1/3) and energies in E₀ = ħ²/(2mℓ²). For a level energy E relative to the mean subband edge, q = −E/E₀, so q > 0 lies below that edge.

The logarithmic derivative ζ = ψ⁻¹ dψ/ds of the wave function ψ, with s = x/ℓ, has the stationary probability density P(ζ) = ν ∫ exp(φ(u) − φ(ζ)) du over u < ζ, where φ(ζ) = ζ³/3 − qζ and ν is the number of nodes of ψ per unit s. Here t = ζ − u and w = (ζ + u)/2. Normalisation gives 1/ν = √π I(q), with I(q) = ∫ exp(qt − t³/12)/√t dt over t > 0.
-/

open Real

namespace LevelCountingInADisorderedSilicon

/-- The difference φ(ζ) − φ(u), written with the separation t and the midpoint w, equals tw² + t³/12 − qt. -/
theorem phi_difference_in_separation_and_midpoint (t w q : ℝ) (ht : 0 < t) (hw : 0 < w) (hq : 0 < q) :
    ((w + t / 2) ^ 3 - (w - t / 2) ^ 3) / 3 - q * t = t * w ^ 2 + t ^ 3 / 12 - q * t := by
  ring

/-- The derivative of −4√t exp(qt − t³/12) with respect to t is (t³ − 4qt − 2) exp(qt − t³/12)/√t. This is the integrand of I‴ − 4qI′ − 2I, where the primes denote derivatives with respect to q. -/
theorem deriv_boundary_term_eq_integrand (t q : ℝ) (ht : 0 < t) (hq : 0 < q) :
    deriv (fun t ↦ (-4) * √t * exp (q * t - t ^ 3 / 12)) t = (t ^ 3 - 4 * q * t - 2) * exp (q * t - t ^ 3 / 12) / √t := by
  have hder : HasDerivAt (fun t ↦ (-4) * √t * exp (q * t - t ^ 3 / 12)) _ t :=
    (((hasDerivAt_id' _).sqrt (by positivity)).const_mul (-4)).fun_mul (((hasDerivAt_id' _).const_mul q).fun_sub (((hasDerivAt_id' _).fun_pow 3).div_const 12)).exp
  rw [hder.deriv]
  field_simp
  rw [Real.sq_sqrt (by positivity)]
  ring

end LevelCountingInADisorderedSilicon
